import Mathlib

/-!
# Elovich law and threshold drift by oxygen chemisorption on a thin-film transistor

Oxygen adsorbed on the back of a thick n-type transistor channel captures electrons and depletes the film. Assumed are uniform ionised donors, the depletion approximation, a remaining neutral layer, Boltzmann electrons, constant neutral-oxygen density, no electron release and fixed insulator charge. The capture rate is proportional to exp(−barrier/kT); linearising the barrier gives the Elovich law. At the threshold gate voltage the neutral layer vanishes.

Symbols: qs, elementary charge; es, absolute film permittivity; nds, donor density; ds, film thickness; cs, insulator capacitance per area; th, thermal energy kT; x, depth below the back surface; nss, coverage (charged molecules per area); n0s, initial coverage; dns, added coverage; ts, time; us, initial barrier divided by kT; bs, derivative of barrier/kT with respect to coverage at n0s; y = bs·dns; taus = 1/(bs·r₀), with r₀ the initial capture rate per area.
-/

open Real

namespace ElovichLawAndThresholdDriftBy

/-- For the depletion potential −qs·nds·(nss/nds − x)²/(2·es), whose layer has width nss/nds, the electric displacement at x = 0 equals the oxygen charge per area, −qs·nss. -/
theorem surface_displacement_equals_oxygen_charge (qs es nds nss : ℝ) (hqs : 0 < qs) (hes : 0 < es) (hnds : 0 < nds) (hnss : 0 < nss) :
    (-es) * deriv (fun x ↦ (-qs) * nds * (nss / nds - x) ^ 2 / (2 * es)) 0 = (-qs) * nss := by
  have hder : HasDerivAt (fun x ↦ (-qs) * nds * (nss / nds - x) ^ 2 / (2 * es)) _ 0 :=
    ((((hasDerivAt_id' _).const_sub (nss / nds)).fun_pow 2).const_mul ((-qs) * nds)).div_const (2 * es)
  rw [hder.deriv]
  grind

/-- The derivative of the depletion barrier in units of kT with respect to coverage, taken at n0s, is qs²·n0s/(es·nds·th), the Elovich coefficient. -/
theorem elovich_coefficient_as_slope_of_reduced_barrier (qs es nds n0s th : ℝ) (hqs : 0 < qs) (hes : 0 < es) (hnds : 0 < nds) (hn0s : 0 < n0s)
    (hth : 0 < th) :
    deriv (fun n0s ↦ qs ^ 2 * n0s ^ 2 / (2 * es * nds * th)) n0s = qs ^ 2 * n0s / (es * nds * th) := by
  have hder : HasDerivAt (fun n0s ↦ qs ^ 2 * n0s ^ 2 / (2 * es * nds * th)) _ n0s :=
    (((hasDerivAt_id' _).fun_pow 2).const_mul (qs ^ 2)).div_const (2 * es * nds * th)
  rw [hder.deriv]
  ring

/-- In units of kT, the barrier at coverage n0s + dns is exactly its initial value plus B·dns plus B·dns²/(2·n0s), where B = qs²·n0s/(es·nds·th) is the Elovich coefficient. -/
theorem reduced_barrier_expansion_about_initial_coverage (qs es nds n0s dns th : ℝ) (hqs : 0 < qs) (hes : 0 < es) (hnds : 0 < nds)
    (hn0s : 0 < n0s) (hdns : 0 < dns) (hth : 0 < th) :
    qs ^ 2 * (n0s + dns) ^ 2 / (2 * es * nds * th) = qs ^ 2 * n0s ^ 2 / (2 * es * nds * th) + qs ^ 2 * n0s / (es * nds * th) * dns + qs ^ 2 * n0s / (es * nds * th) * dns ^ 2 / (2 * n0s) := by
  field_simp
  ring

/-- The time derivative of the Elovich added coverage ln(1 + ts/taus)/bs is 1/(bs·(ts + taus)). -/
theorem capture_rate_of_elovich_law (bs ts taus : ℝ) (hbs : 0 < bs) (hts : 0 < ts) (htaus : 0 < taus) :
    deriv (fun ts ↦ log (1 + ts / taus) / bs) ts = 1 / (bs * (ts + taus)) := by
  have hder : HasDerivAt (fun ts ↦ log (1 + ts / taus) / bs) _ ts :=
    ((((hasDerivAt_id' _).div_const taus).const_add 1).log (by positivity)).div_const bs
  rw [hder.deriv]
  field_simp
  ring

/-- The barrier in units of kT, written as us·(1 + y/(2·us))², exceeds its initial value us by y + y²/(4·us). -/
theorem reduced_barrier_rise_in_dimensionless_form (y us : ℝ) (hy : 0 < y) (hus : 0 < us) :
    us * (1 + y / (2 * us)) ^ 2 - us = y + y ^ 2 / (4 * us) := by
  field_simp
  ring

/-- The threshold voltage measured from flat band, −qs·(nds·ds − nss)/cs − qs·(nds·ds − nss)²/(2·es·nds), has the derivative qs·(1/cs + (ds − nss/nds)/es) with respect to the coverage nss. -/
theorem threshold_voltage_derivative_with_respect_to_coverage (qs es nds nss ds cs : ℝ) (hqs : 0 < qs) (hes : 0 < es) (hnds : 0 < nds) (hnss : 0 < nss)
    (hds : 0 < ds) (hcs : 0 < cs) :
    deriv (fun nss ↦ (-qs) * (nds * ds - nss) / cs - qs * (nds * ds - nss) ^ 2 / (2 * es * nds)) nss = qs * (1 / cs + (ds - nss / nds) / es) := by
  have hder : HasDerivAt (fun nss ↦ (-qs) * (nds * ds - nss) / cs - qs * (nds * ds - nss) ^ 2 / (2 * es * nds)) _ nss :=
    ((((hasDerivAt_id' _).const_sub (nds * ds)).const_mul (-qs)).div_const cs).fun_sub (((((hasDerivAt_id' _).const_sub (nds * ds)).fun_pow 2).const_mul qs).div_const (2 * es * nds))
  rw [hder.deriv]
  field_simp
  ring

/-- At the initial coverage, the coverage derivative of the threshold voltage divided by that of the barrier in units of kT equals (th/qs)·ℓ/W₀. Here W₀ = n0s/nds is the initial depletion width and ℓ = es/cs + ds − W₀. -/
theorem threshold_shift_per_unit_reduced_barrier (qs es nds n0s th ds cs : ℝ) (hqs : 0 < qs) (hes : 0 < es) (hnds : 0 < nds)
    (hn0s : 0 < n0s) (hth : 0 < th) (hds : 0 < ds) (hcs : 0 < cs)
    (hne : deriv (fun n0s ↦ qs ^ 2 * n0s ^ 2 / (2 * es * nds * th)) n0s ≠ 0) :
    deriv (fun n0s ↦ (-qs) * (nds * ds - n0s) / cs - qs * (nds * ds - n0s) ^ 2 / (2 * es * nds)) n0s / deriv (fun n0s ↦ qs ^ 2 * n0s ^ 2 / (2 * es * nds * th)) n0s = th / qs * (es / cs + ds - n0s / nds) / (n0s / nds) := by
  have hder1 : HasDerivAt (fun n0s ↦ (-qs) * (nds * ds - n0s) / cs - qs * (nds * ds - n0s) ^ 2 / (2 * es * nds)) _ n0s :=
    ((((hasDerivAt_id' _).const_sub (nds * ds)).const_mul (-qs)).div_const cs).fun_sub (((((hasDerivAt_id' _).const_sub (nds * ds)).fun_pow 2).const_mul qs).div_const (2 * es * nds))
  have hder2 : HasDerivAt (fun n0s ↦ qs ^ 2 * n0s ^ 2 / (2 * es * nds * th)) _ n0s :=
    (((hasDerivAt_id' _).fun_pow 2).const_mul (qs ^ 2)).div_const (2 * es * nds * th)
  rw [hder1.deriv, hder2.deriv]
  field_simp
  ring

end ElovichLawAndThresholdDriftBy
